import Mathlib

/-!
# Transconductance of a selected cell in series with the rest of its string

A selected transistor cell lies in series with an ohmic resistance Rs between a grounded source line and a bit line at potential Vb. V is its overdrive (word-line voltage minus threshold voltage), b its linear gain, g its small-bias conductance (physically bV), and v its voltage drop. The fraction of Rs on the source side is a. All these quantities are positive. The string is in steady state without leakage, and b, Rs and a are independent of V.

For an unsaturated gradual channel with constant mobility, expansion in Vb gives the first-order current Ic = bV·Vb/(1 + bV·Rs) and the second-order term −b·Vb²(1 + 2bV·a·Rs)/(2(1 + bV·Rs)³); both expressions are taken as given. Transconductance is the derivative of current with respect to V. Treated as a linear network, the string dissipates the power g·v² + (Vb − v)²/Rs.
-/

open Real

namespace TransconductanceOfASelectedCellIn

/-- The derivative of the first-order current with respect to the overdrive V is b·Vb/(1 + bV·Rs)². -/
theorem first_order_transconductance (b V Vb Rs : ℝ) (hb : 0 < b) (hV : 0 < V) (hVb : 0 < Vb) (hRs : 0 < Rs) :
    deriv (fun V ↦ b * V * Vb / (1 + b * V * Rs)) V = b * Vb / (1 + b * V * Rs) ^ 2 := by
  have hder : HasDerivAt (fun V ↦ b * V * Vb / (1 + b * V * Rs)) _ V :=
    (((hasDerivAt_id' _).const_mul b).mul_const Vb).fun_div ((((hasDerivAt_id' _).const_mul b).mul_const Rs).const_add 1) (by positivity)
  rw [hder.deriv]
  ring

/-- The derivative of the second-order current term with respect to V, divided by the first-order transconductance, equals (Vb/(2V))·x(3 − 2a + 4ax)/(1 + x)², where x stands for bV·Rs. -/
theorem relative_second_order_transconductance_correction (b V Vb Rs a : ℝ) (hb : 0 < b) (hV : 0 < V) (hVb : 0 < Vb) (hRs : 0 < Rs) (ha : 0 < a) :
    deriv (fun V ↦ (-b) * Vb ^ 2 * (1 + 2 * b * V * a * Rs) / (2 * (1 + b * V * Rs) ^ 3)) V / (b * Vb / (1 + b * V * Rs) ^ 2) = Vb / (2 * V) * b * V * Rs * (3 - 2 * a + 4 * a * b * V * Rs) / (1 + b * V * Rs) ^ 2 := by
  have hder : HasDerivAt (fun V ↦ (-b) * Vb ^ 2 * (1 + 2 * b * V * a * Rs) / (2 * (1 + b * V * Rs) ^ 3)) _ V :=
    ((((((hasDerivAt_id' _).const_mul (2 * b)).mul_const a).mul_const Rs).const_add 1).const_mul ((-b) * Vb ^ 2)).fun_div ((((((hasDerivAt_id' _).const_mul b).mul_const Rs).const_add 1).fun_pow 3).const_mul 2) (by positivity)
  rw [hder.deriv]
  field_simp
  ring

/-- The dissipated power equals g·Vb²/(1 + g·Rs) plus (1 + g·Rs)/Rs times the square of the deviation of the cell's voltage drop v from Vb/(1 + g·Rs). -/
theorem dissipated_power_completed_square (Vb Rs g v : ℝ) (hVb : 0 < Vb) (hRs : 0 < Rs) (hg : 0 < g) (hv : 0 < v) :
    g * v ^ 2 + (Vb - v) ^ 2 / Rs = g * Vb ^ 2 / (1 + g * Rs) + (1 + g * Rs) / Rs * (v - Vb / (1 + g * Rs)) ^ 2 := by
  field_simp
  ring

/-- The derivative of the minimum power g·Vb²/(1 + g·Rs) with respect to the cell conductance g is the square of Vb/(1 + g·Rs), the voltage drop across the cell at that minimum. -/
theorem deriv_minimum_power_eq_cell_drop_squared (Vb Rs g : ℝ) (hVb : 0 < Vb) (hRs : 0 < Rs) (hg : 0 < g) :
    deriv (fun g ↦ g * Vb ^ 2 / (1 + g * Rs)) g = (Vb / (1 + g * Rs)) ^ 2 := by
  have hder : HasDerivAt (fun g ↦ g * Vb ^ 2 / (1 + g * Rs)) _ g :=
    ((hasDerivAt_id' _).mul_const (Vb ^ 2)).fun_div (((hasDerivAt_id' _).mul_const Rs).const_add 1) (by positivity)
  rw [hder.deriv]
  field_simp
  ring

/-- The square of the first-order current Ic divided by the first-order transconductance, assumed nonzero, equals V²·b·Vb, which does not contain the series resistance. -/
theorem current_squared_over_transconductance (b V Vb Rs Ic : ℝ) (hb : 0 < b) (hV : 0 < V) (hVb : 0 < Vb) (hRs : 0 < Rs)
    (hne : deriv (fun V ↦ b * V * Vb / (1 + b * V * Rs)) V ≠ 0)
    (eIc : Ic = b * V * Vb / (1 + b * V * Rs)) :
    Ic ^ 2 / deriv (fun V ↦ b * V * Vb / (1 + b * V * Rs)) V = V ^ 2 * b * Vb := by
  subst eIc
  have hder : HasDerivAt (fun V ↦ b * V * Vb / (1 + b * V * Rs)) _ V :=
    (((hasDerivAt_id' _).const_mul b).mul_const Vb).fun_div ((((hasDerivAt_id' _).const_mul b).mul_const Rs).const_add 1) (by positivity)
  rw [hder.deriv]
  field_simp
  ring

/-- The series resistance Rs equals (Vb/Ic)·(1 − V·gₘ/Ic), where Ic is the first-order current and gₘ is its derivative with respect to V. -/
theorem series_resistance_from_current_and_transconductance (b V Vb Rs Ic : ℝ) (hb : 0 < b) (hV : 0 < V) (hVb : 0 < Vb) (hRs : 0 < Rs)
    (eIc : Ic = b * V * Vb / (1 + b * V * Rs)) :
    Vb / Ic * (1 - V * deriv (fun V ↦ b * V * Vb / (1 + b * V * Rs)) V / Ic) = Rs := by
  subst eIc
  have hder : HasDerivAt (fun V ↦ b * V * Vb / (1 + b * V * Rs)) _ V :=
    (((hasDerivAt_id' _).const_mul b).mul_const Vb).fun_div ((((hasDerivAt_id' _).const_mul b).mul_const Rs).const_add 1) (by positivity)
  rw [hder.deriv]
  field_simp
  ring

end TransconductanceOfASelectedCellIn
